import Mathlib

/-!
# Reversibility of a self-consistent Strang step in a one-orbital model

One normalised orbital with density n moves in one dimension in the model potential V = −x·d²·exp(−t), where d = ∫ x n dx is the dipole and P the mean momentum (atomic units). A Strang step applies a potential half step, a full kinetic step, and a potential half step using the final density and time. A potential factor of duration h adds h·d²·exp(−t) to P, leaving d unchanged; a kinetic factor adds h·P to d, leaving P unchanged. These updates enter as hypotheses.

Starting from d = P = 1 at t = 0, a step of length tau > 0 gives dipole dip1 and momentum mom1. A step of length −tau follows: momh is the momentum after its first potential half step, at time tau, and dipback is the dipole after its kinetic step.
-/

open Real

namespace ReversibilityOfASelfConsistentStrang

/-- After a Strang step of length tau from d = P = 1, the backward potential half step and the backward kinetic step return the dipole to its initial value 1. -/
theorem backward_step_restores_dipole (tau dip1 mom1 momh dipback : ℝ) (htau : 0 < tau)
    (edip1 : dip1 = 1 + tau * (1 + tau / 2))
    (emom1 : mom1 = 1 + tau / 2 + tau / 2 * dip1 ^ 2 * exp (-tau))
    (emomh : momh = mom1 - tau / 2 * dip1 ^ 2 * exp (-tau))
    (edipback : dipback = dip1 - tau * momh) :
    dipback = 1 := by
  subst edipback emomh emom1 edip1
  ring

/-- The last potential half step of the backward step, taken at t = 0 with the dipole dipback, returns the mean momentum to its initial value: momh − (tau/2)·dipback² = 1. -/
theorem backward_step_restores_momentum (tau dip1 mom1 momh dipback : ℝ) (htau : 0 < tau)
    (edip1 : dip1 = 1 + tau * (1 + tau / 2))
    (emom1 : mom1 = 1 + tau / 2 + tau / 2 * dip1 ^ 2 * exp (-tau))
    (emomh : momh = mom1 - tau / 2 * dip1 ^ 2 * exp (-tau))
    (edipback : dipback = dip1 - tau * momh) :
    momh - tau / 2 * dipback ^ 2 = 1 := by
  subst edipback emomh emom1 edip1
  ring

end ReversibilityOfASelfConsistentStrang
